import Mathlib

/-!
# Bound end state of a semi-infinite tight-binding chain

A row of Cu atoms on Cu(111) is modelled as a semi-infinite chain with one orthogonal orbital per atom, without substrate states. The hopping matrix element between neighbours is −t, with t > 0. The level of the end atom lies lower than that of the inner atoms by u > 0. Energies are measured from the level of the inner atoms, so the band runs from −2t to 2t. For u > t the chain has a bound end state with energy −(u + t²/u) and weight 1 − t²/u² on the end atom. These two expressions and the band edges are taken as given.
-/

open Real

namespace BoundEndStateOfASemi

/-- The bound end state, at u + t²/u below the level of the inner atoms, lies below the band bottom by (u − t)²/u. -/
theorem bound_state_depth_below_band (t u : ℝ) (ht : 0 < t) (hu : 0 < u) :
    u + t ^ 2 / u - 2 * t = (u - t) ^ 2 / u := by
  field_simp
  ring

/-- The derivative of u + t²/u, the distance of the bound level below the level of the inner atoms, with respect to u at fixed t is 1 − t²/u². This is the weight of the bound state on the end atom. -/
theorem deriv_bound_level_eq_end_weight (t u : ℝ) (ht : 0 < t) (hu : 0 < u) :
    deriv (fun u ↦ u + t ^ 2 / u) u = 1 - t ^ 2 / u ^ 2 := by
  have hder : HasDerivAt (fun u ↦ u + t ^ 2 / u) _ u :=
    (hasDerivAt_id' _).fun_add ((hasDerivAt_const _ (t ^ 2)).fun_div (hasDerivAt_id' _) (by positivity))
  rw [hder.deriv]
  ring

end BoundEndStateOfASemi
